import Mathlib

/-!
# Etching of Si₃N₄ in a remote NF₃ plasma with added NO: the surface site balance

A uniform Si₃N₄ film is etched in a remote NF₃ plasma with added NO, under constant conditions. There are N surface sites per area, each holding silicon or nitrogen. A is the flux of silicon atoms leaving an all-silicon surface, B that of nitrogen atoms leaving an all-nitrogen surface; A, B and N are positive. Each element is assumed to leave at its saturated flux times its site fraction. Each departing atom uncovers one film atom, silicon in 3/7 of cases.

In the steady state, Jf = 1/(3/A + 4/B) is the flux of Si₃N₄ formula units and thf = 3B/(3B + 4A) is the silicon site fraction. For a fresh surface starting at silicon fraction 3/7, the fraction at time t is tht = thf + (3/7 − thf)·exp(−k·t), with relaxation rate k = (4A + 3B)/(7N). The theorems take these expressions as given.
-/

open Real

namespace EtchingOfSiNInA

/-- At the steady silicon fraction thf, one third of the silicon atom flux A·thf equals the formula-unit flux Jf. -/
theorem steady_silicon_flux_div_three_eq_formula_unit_flux (A B Jf thf : ℝ) (hA : 0 < A) (hB : 0 < B) (eJf : Jf = 1 / (3 / A + 4 / B))
    (ethf : thf = 3 * B / (3 * B + 4 * A)) :
    A * thf / 3 = Jf := by
  subst ethf eJf
  field_simp

/-- At the steady nitrogen fraction 1 − thf, one quarter of the nitrogen atom flux B·(1 − thf) equals the formula-unit flux Jf. -/
theorem steady_nitrogen_flux_div_four_eq_formula_unit_flux (A B Jf thf : ℝ) (hA : 0 < A) (hB : 0 < B) (eJf : Jf = 1 / (3 / A + 4 / B))
    (ethf : thf = 3 * B / (3 * B + 4 * A)) :
    B * (1 - thf) / 4 = Jf := by
  subst ethf eJf
  field_simp
  ring

/-- For t > 0, the exponentially relaxing silicon fraction tht satisfies the site balance: N times its time derivative equals the uncovering of silicon, 3/7 of the total atom flux A·tht + B·(1 − tht), minus the departing silicon flux A·tht. -/
theorem exponential_relaxation_satisfies_silicon_site_balance (A B N t k thf tht : ℝ) (hA : 0 < A) (hB : 0 < B) (hN : 0 < N) (ht : 0 < t)
    (ek : k = (4 * A + 3 * B) / (7 * N)) (ethf : thf = 3 * B / (3 * B + 4 * A))
    (etht : tht = thf + (3 / 7 - thf) * exp ((-k) * t)) :
    N * deriv (fun t ↦ 3 * B / (3 * B + 4 * A) + (3 / 7 - 3 * B / (3 * B + 4 * A)) * exp ((-((4 * A + 3 * B) / (7 * N))) * t)) t = (-A) * tht + 3 / 7 * (A * tht + B * (1 - tht)) := by
  subst etht ethf ek
  have hder : HasDerivAt (fun t ↦ 3 * B / (3 * B + 4 * A) + (3 / 7 - 3 * B / (3 * B + 4 * A)) * exp ((-((4 * A + 3 * B) / (7 * N))) * t)) _ t :=
    (((hasDerivAt_id' _).const_mul (-((4 * A + 3 * B) / (7 * N)))).exp.const_mul (3 / 7 - 3 * B / (3 * B + 4 * A))).const_add (3 * B / (3 * B + 4 * A))
  rw [hder.deriv]
  field_simp
  ring

/-- The total atom flux of a fresh surface divided by the seven atoms of a formula unit, (3A + 4B)/49, minus the steady flux Jf equals 12(A − B)²/(49(4A + 3B)). -/
theorem fresh_surface_flux_excess_over_steady_flux (A B Jf : ℝ) (hA : 0 < A) (hB : 0 < B) (eJf : Jf = 1 / (3 / A + 4 / B)) :
    (3 * A + 4 * B) / 49 - Jf = 12 * (A - B) ^ 2 / (49 * (4 * A + 3 * B)) := by
  subst eJf
  field_simp
  ring

end EtchingOfSiNInA
